import Mathlib

/-!
# Cross-sections of direct and inverse photoemission

In direct photoemission a photon ejects an electron from a bound level; in inverse photoemission an electron drops into the empty level and emits a photon. Electrons are independent and non-relativistic, light acts to first order, and rates follow Fermi's golden rule.

En is the electron's kinetic energy in vacuum, Wp the photon energy, kE and qW the lengths of the electron and photon wavevectors, ms the electron mass, hb the reduced Planck constant, cc the speed of light, Vol the normalisation volume, and M2 the squared modulus of the matrix element, shared by both processes. sPE and sIPE are the direct and inverse cross-sections per solid angle, for one spin and polarisation; r1 is their ratio sIPE/sPE. ch is the level's depth below the vacuum level, so the photon energy is En + ch. s1 and s2 are the direct cross-sections of one electron at the two polarisations.
-/

open Real

namespace CrossSectionsOfDirectAndInverse

/-- The golden-rule rate with the density of final electron states, divided by the photon flux density cc/Vol, gives the direct cross-section Vol²·ms·kE·M2/(4π²·hb³·cc). -/
theorem direct_cross_section_from_golden_rule (En ms hb cc Vol M2 kE sPE : ℝ) (hEn : 0 < En) (hms : 0 < ms) (hhb : 0 < hb)
    (hcc : 0 < cc) (hVol : 0 < Vol) (hM2 : 0 < M2) (ekE : kE = √(2 * ms * En) / hb)
    (esPE : sPE = 2 * π / hb * M2 * Vol / (2 * π) ^ 3 * kE ^ 2 * deriv (fun En ↦ √(2 * ms * En) / hb) En * Vol / cc) :
    sPE = Vol ^ 2 * ms * kE * M2 / (4 * π ^ 2 * hb ^ 3 * cc) := by
  subst esPE ekE
  have hder : HasDerivAt (fun En ↦ √(2 * ms * En) / hb) _ En :=
    (((hasDerivAt_id' _).const_mul (2 * ms)).sqrt (by positivity)).div_const hb
  rw [hder.deriv]
  field_simp
  ring

/-- The golden-rule rate with the density of final photon states, divided by the electron flux density hb·kE/(ms·Vol), gives the inverse cross-section Vol²·ms·qW²·M2/(4π²·hb³·cc·kE). -/
theorem inverse_cross_section_from_golden_rule (En Wp ms hb cc Vol M2 kE qW sIPE : ℝ) (hEn : 0 < En) (hWp : 0 < Wp) (hms : 0 < ms)
    (hhb : 0 < hb) (hcc : 0 < cc) (hVol : 0 < Vol) (hM2 : 0 < M2)
    (ekE : kE = √(2 * ms * En) / hb) (eqW : qW = Wp / (hb * cc))
    (esIPE : sIPE = 2 * π / hb * M2 * Vol / (2 * π) ^ 3 * qW ^ 2 * deriv (fun Wp ↦ Wp / (hb * cc)) Wp * ms * Vol / (hb * kE)) :
    sIPE = Vol ^ 2 * ms * qW ^ 2 * M2 / (4 * π ^ 2 * hb ^ 3 * cc * kE) := by
  subst esIPE eqW ekE
  have hder : HasDerivAt (fun Wp ↦ Wp / (hb * cc)) _ Wp :=
    (hasDerivAt_id' _).div_const (hb * cc)
  rw [hder.deriv]
  field_simp
  ring

/-- At fixed level depth ch, the derivative of the cross-section ratio (En + ch)²/(2·ms·cc²·En) with respect to the kinetic energy En is (En² − ch²)/(2·ms·cc²·En²). -/
theorem deriv_cross_section_ratio_wrt_kinetic_energy (En ms cc ch : ℝ) (hEn : 0 < En) (hms : 0 < ms) (hcc : 0 < cc) (hch : 0 < ch) :
    deriv (fun En ↦ (En + ch) ^ 2 / (2 * ms * cc ^ 2 * En)) En = (En ^ 2 - ch ^ 2) / (2 * ms * cc ^ 2 * En ^ 2) := by
  have hder : HasDerivAt (fun En ↦ (En + ch) ^ 2 / (2 * ms * cc ^ 2 * En)) _ En :=
    (((hasDerivAt_id' _).add_const ch).fun_pow 2).fun_div ((hasDerivAt_id' _).const_mul (2 * ms * cc ^ 2)) (by positivity)
  rw [hder.deriv]
  field_simp
  ring

/-- The inverse cross-section summed over both photon polarisations, r1·(s1 + s2), is 2·r1 times the polarisation-averaged direct cross-section of one electron, (s1 + s2)/2. -/
theorem unpolarised_ratio_eq_twice_polarised_ratio (s1 s2 r1 : ℝ) (hs1 : 0 < s1) (hs2 : 0 < s2) (hr1 : 0 < r1) :
    r1 * (s1 + s2) / ((s1 + s2) / 2) = 2 * r1 := by
  field_simp

end CrossSectionsOfDirectAndInverse
